import Mathlib

/-!
# Vapour pressure in a leaky B₂O₃ source box

B₂O₃ powder and silicon wafers lie in a lidded quartz box whose core holds vapour at one uniform partial pressure, pbox. Three paths connect the core to the powder (at saturation pressure ps), to the wafers (perfect absorbers, at zero vapour pressure) and, through a slit under the lid, to the dopant-free exterior (also at zero vapour pressure). The state is steady, the temperature is uniform, and the walls neither absorb nor release vapour. The molecular current along each path is its conductance times the pressure difference between its ends. Gs, Gw and Gl are the pressure-independent conductances to the powder, to the wafers and through the leak; they and ps are positive. The theorems take the core pressure to be ps·Gs/(Gs + Gw + Gl). The sealed box has leak conductance 0, and log is the natural logarithm.
-/

open Real

namespace VapourPressureInALeakyB

/-- At the core pressure pbox = ps·Gs/(Gs + Gw + Gl), the supply from the powder, Gs·(ps − pbox), equals the loss to the wafers and through the leak, (Gw + Gl)·pbox. -/
theorem core_pressure_balances_supply_and_loss (ps Gs Gw Gl pbox : ℝ) (hps : 0 < ps) (hGs : 0 < Gs) (hGw : 0 < Gw) (hGl : 0 < Gl)
    (epbox : pbox = ps * Gs / (Gs + Gw + Gl)) :
    Gs * (ps - pbox) = (Gw + Gl) * pbox := by
  subst epbox
  field_simp
  ring

/-- The relative sensitivity of the core pressure to the leak, −Gl times the derivative of the logarithm of the pressure with respect to Gl at fixed ps, Gs and Gw, equals Gl/(Gs + Gw + Gl). -/
theorem relative_sensitivity_eq_leak_share_of_conductance (ps Gs Gw Gl : ℝ) (hps : 0 < ps) (hGs : 0 < Gs) (hGw : 0 < Gw) (hGl : 0 < Gl) :
    (-Gl) * deriv (fun Gl ↦ log (ps * Gs / (Gs + Gw + Gl))) Gl = Gl / (Gs + Gw + Gl) := by
  have hder : HasDerivAt (fun Gl ↦ log (ps * Gs / (Gs + Gw + Gl))) _ Gl :=
    ((hasDerivAt_const _ (ps * Gs)).fun_div ((hasDerivAt_id' _).const_add (Gs + Gw)) (by positivity)).log (by positivity)
  rw [hder.deriv]
  field_simp
  ring

/-- The core pressure pbox lies below the pressure of the sealed box, ps·Gs/(Gs + Gw), by the fraction Gl/(Gs + Gw + Gl) of that sealed-box pressure. -/
theorem fractional_pressure_loss_eq_leak_share_of_conductance (ps Gs Gw Gl pbox : ℝ) (hps : 0 < ps) (hGs : 0 < Gs) (hGw : 0 < Gw) (hGl : 0 < Gl)
    (hne : ps * Gs / (Gs + Gw + 0) ≠ 0) (hne1 : Gs + Gw + 0 ≠ 0)
    (epbox : pbox = ps * Gs / (Gs + Gw + Gl)) :
    1 - pbox / (ps * Gs / (Gs + Gw + 0)) = Gl / (Gs + Gw + Gl) := by
  subst epbox
  field_simp
  ring

end VapourPressureInALeakyB
